import Mathlib

/-!
# Couette entrainment of precursor in spatial atomic layer deposition

A substrate moves at speed Us beneath a fixed head at height hs, dragging precursor across an inert strip of length Ls into the co-reactant zone. The Couette flow has velocity Us(1 − z/hs) at height z and volume flow Us·hs/2 per unit width. Two steady models assume uniform mixing across the gap and inlet number density cs.

In the co-reactant zone, x is the distance from its entrance, transport is by flow alone, and precursor deposits on substrate and head at rates per area k1 and k2 times its density.

In the strip, x is the distance from its start, diffusion along x has coefficient D, and the outlet density is zero. Pq = Us·Ls/(2D) is the Péclet number, so Us·Ls/(2·Pq) is D. Carry-over per substrate area is molecular flow per unit width divided by Us.
-/

open Real

namespace CouetteEntrainmentOfPrecursorInSpatial

/-- At the substrate, z = 0, the Couette velocity Us(1 − z/hs) equals the substrate speed Us. -/
theorem couette_no_slip_at_substrate (Us hs : ℝ) (hUs : 0 < Us) (hhs : 0 < hs) :
    Us * (1 - 0 / hs) = Us := by
  ring

/-- At the head, z = hs, the Couette velocity Us(1 − z/hs) is zero. -/
theorem couette_no_slip_at_head (Us hs : ℝ) (hUs : 0 < Us) (hhs : 0 < hs) :
    Us * (1 - hs / hs) = 0 := by
  field_simp
  ring

/-- In the co-reactant zone, the density n(x) = cs·exp(−2(k1 + k2)x/(Us·hs)) satisfies the balance (Us·hs/2)·dn/dx = −(k1 + k2)·n between transport by the flow and deposition on substrate and head. -/
theorem exponential_density_satisfies_deposition_balance (x Us hs cs k1 k2 : ℝ) (hx : 0 < x) (hUs : 0 < Us) (hhs : 0 < hs) (hcs : 0 < cs)
    (hk1 : 0 < k1) (hk2 : 0 < k2) :
    Us * hs / 2 * deriv (fun x ↦ cs * exp ((-2) * (k1 + k2) * x / (Us * hs))) x = (-(k1 + k2)) * cs * exp ((-2) * (k1 + k2) * x / (Us * hs)) := by
  have hder : HasDerivAt (fun x ↦ cs * exp ((-2) * (k1 + k2) * x / (Us * hs))) _ x :=
    (((hasDerivAt_id' _).const_mul ((-2) * (k1 + k2))).div_const (Us * hs)).exp.const_mul cs
  rw [hder.deriv]
  field_simp

/-- The density profile n(x) = cs·(exp(Pq) − exp(Pq·x/Ls))/(exp(Pq) − 1) is zero at the end of the strip, x = Ls. -/
theorem strip_density_vanishes_at_outlet (cs Ls Pq : ℝ) (hcs : 0 < cs) (hLs : 0 < Ls) (hPq : 0 < Pq) (hne : exp Pq - 1 ≠ 0) :
    cs * (exp Pq - exp (Pq * Ls / Ls)) / (exp Pq - 1) = 0 := by
  field_simp
  ring

/-- For the strip profile n(x) = cs·(exp(Pq) − exp(Pq·x/Ls))/(exp(Pq) − 1), the carry-over by flow and diffusion, hs·((Us/2)·n − D·dn/dx)/Us, equals (cs·hs/2)/(1 − exp(−Pq)) at every x > 0. -/
theorem carry_over_of_mixed_strip_profile (x Us hs cs Ls Pq : ℝ) (hx : 0 < x) (hUs : 0 < Us) (hhs : 0 < hs) (hcs : 0 < cs)
    (hLs : 0 < Ls) (hPq : 0 < Pq) (hne : exp Pq - 1 ≠ 0) (hne1 : 1 - exp (-Pq) ≠ 0) :
    hs * (Us / 2 * cs * (exp Pq - exp (Pq * x / Ls)) / (exp Pq - 1) - Us * Ls / (2 * Pq) * deriv (fun x ↦ cs * (exp Pq - exp (Pq * x / Ls)) / (exp Pq - 1)) x) / Us = cs * hs / 2 / (1 - exp (-Pq)) := by
  have hder : HasDerivAt (fun x ↦ cs * (exp Pq - exp (Pq * x / Ls)) / (exp Pq - 1)) _ x :=
    (((((hasDerivAt_id' _).const_mul Pq).div_const Ls).exp.const_sub (exp Pq)).const_mul cs).div_const (exp Pq - 1)
  rw [hder.deriv]
  simp only [Real.exp_add, Real.exp_sub, Real.exp_neg]
  field_simp
  ring

/-- The factor 1/(1 − exp(−Pq)), which is the carry-over of the mixed strip model in units of cs·hs/2, equals 1 + 1/(exp(Pq) − 1). -/
theorem carry_over_ratio_eq_one_plus_excess (Pq : ℝ) (hPq : 0 < Pq) (hne : 1 - exp (-Pq) ≠ 0) (hne1 : exp Pq - 1 ≠ 0) :
    1 / (1 - exp (-Pq)) = 1 + 1 / (exp Pq - 1) := by
  simp only [Real.exp_add, Real.exp_sub, Real.exp_neg]
  field_simp
  ring

end CouetteEntrainmentOfPrecursorInSpatial
